import Mathlib

/-!
# Dead space and excess noise in an electron avalanche multiplier

In a uniform field, electrons multiply by impact ionisation, while holes do not ionise. After its start and after each ionisation, an electron must travel the dead space d before it can ionise again; beyond d it ionises at the constant rate a per unit length. Both electrons leaving an ionisation start afresh, and different paths are independent. The path from a fresh start to the next ionisation has a probability density with Laplace transform L(s) = a·exp(−sd)/(a + s), and Ls is its value at s.

At large width the mean gain grows as exp(rw) with the distance w, where 2L(r) = 1. The symbol t is the ratio r/a, Lt is L(2r) written in terms of t, and Ft is the large-width limit of the excess noise factor, the mean square gain divided by the squared mean gain.
-/

open Real

namespace DeadSpaceAndExcessNoiseIn

/-- The negative derivative with respect to s of the Laplace transform of the ionisation path density equals the transform itself times d + 1/(a + s). -/
theorem neg_deriv_ionisation_path_transform (a d s Ls : ℝ) (ha : 0 < a) (hd : 0 < d) (hs : 0 < s)
    (eLs : Ls = a * exp ((-s) * d) / (a + s)) :
    -deriv (fun s ↦ a * exp ((-s) * d) / (a + s)) s = Ls * (d + 1 / (a + s)) := by
  subst eLs
  have hder : HasDerivAt (fun s ↦ a * exp ((-s) * d) / (a + s)) _ s :=
    (((hasDerivAt_id' _).fun_neg.mul_const d).exp.const_mul a).fun_div ((hasDerivAt_id' _).const_add a) (by positivity)
  rw [hder.deriv]
  field_simp
  ring

/-- With L(2r) = (1 + t)²/(4(1 + 2t)), the expression 2L(2r)/(1 − 2L(2r)) for the high-gain excess noise factor equals (1 + t)²/(1 + 2t − t²). -/
theorem excess_noise_limit_from_path_transform (t Ft Lt : ℝ) (ht : 0 < t) (hne : 1 + 2 * t - t ^ 2 ≠ 0) (hne1 : 1 - 2 * Lt ≠ 0)
    (eFt : Ft = (1 + t) ^ 2 / (1 + 2 * t - t ^ 2))
    (eLt : Lt = (1 + t) ^ 2 / (4 * (1 + 2 * t))) :
    2 * Lt / (1 - 2 * Lt) = Ft := by
  subst eLt eFt
  grind

/-- If the high-gain excess noise factor is (1 + t)²/(1 + 2t − t²), the reciprocal of its excess over one equals (1 + 1/t)²/2 − 1. -/
theorem inv_excess_noise_limit_sub_one (t Ft : ℝ) (ht : 0 < t) (hne : 1 + 2 * t - t ^ 2 ≠ 0) (hne1 : Ft - 1 ≠ 0)
    (eFt : Ft = (1 + t) ^ 2 / (1 + 2 * t - t ^ 2)) :
    1 / (Ft - 1) = (1 + 1 / t) ^ 2 / 2 - 1 := by
  subst eFt
  grind

end DeadSpaceAndExcessNoiseIn
